import Mathlib

/-!
# Time-of-flight diffraction: exponents of the peak profile and the Bragg angle factor

In time-of-flight powder diffraction, a neutron arrives at time t₀+D, where t₀ is the flight time for Bragg scattering. The offset D is modelled as an emission time w plus an independent zero-mean Gaussian delay with standard deviation sS. The density of w is proportional to exp(aS·w) for w<0 and exp(−bS·w) for w≥0, with positive rise rate aS and decay rate bS. Convolution gives a peak profile proportional to exp(uS)·erfc(yS) + exp(vS)·erfc(zS), where

uS = aS·(aS·sS²+2D)/2, yS = (aS·sS²+D)/(√2·sS),
vS = bS·(bS·sS²−2D)/2, zS = (bS·sS²−D)/(√2·sS).

The symbol x is the Bragg angle, half the scattering angle, in radians. For a cubic crystal at fixed t₀, flight path and Miller indices, Bragg's law makes the inferred lattice parameter proportional to 1/sin x.
-/

open Real

namespace TimeOfFlightDiffractionExponentsOf

/-- Completing the square in the emission time w, the exponent of the rising exponential times the Gaussian equals uS minus (w − D − aS·sS²)²/(2·sS²). -/
theorem rising_branch_exponent_completed_square (sS aS D w uS : ℝ) (hsS : 0 < sS) (haS : 0 < aS)
    (euS : uS = aS * (aS * sS ^ 2 + 2 * D) / 2) :
    aS * w - (D - w) ^ 2 / (2 * sS ^ 2) = uS - (w - D - aS * sS ^ 2) ^ 2 / (2 * sS ^ 2) := by
  subst euS
  field_simp
  ring

/-- For the rising branch, the exponent uS minus the square of the erfc argument yS equals the Gaussian exponent −D²/(2·sS²). -/
theorem rising_branch_exponent_minus_erfc_argument_squared (sS aS D uS yS : ℝ) (hsS : 0 < sS) (haS : 0 < aS)
    (euS : uS = aS * (aS * sS ^ 2 + 2 * D) / 2) (eyS : yS = (aS * sS ^ 2 + D) / (√2 * sS)) :
    uS - yS ^ 2 = (-D ^ 2) / (2 * sS ^ 2) := by
  subst eyS euS
  field_simp
  rw [Real.sq_sqrt (by positivity)]
  ring

/-- For the decaying branch, the exponent vS minus the square of the erfc argument zS equals the Gaussian exponent −D²/(2·sS²). -/
theorem decaying_branch_exponent_minus_erfc_argument_squared (sS bS D vS zS : ℝ) (hsS : 0 < sS) (hbS : 0 < bS)
    (evS : vS = bS * (bS * sS ^ 2 - 2 * D) / 2) (ezS : zS = (bS * sS ^ 2 - D) / (√2 * sS)) :
    vS - zS ^ 2 = (-D ^ 2) / (2 * sS ^ 2) := by
  subst ezS evS
  field_simp
  rw [Real.sq_sqrt (by positivity)]
  ring

/-- At a positive Bragg angle x with sin x ≠ 0, the derivative of ln(1/sin x) with respect to x is −cos x/sin x, that is, −cot x. -/
theorem log_derivative_of_bragg_angle_factor_eq_neg_cot (x : ℝ) (hx : 0 < x) (hne : sin x ≠ 0) :
    deriv (fun x ↦ log (1 / sin x)) x = (-cos x) / sin x := by
  have hder : HasDerivAt (fun x ↦ log (1 / sin x)) _ x :=
    ((hasDerivAt_const _ 1).fun_div (hasDerivAt_id' _).sin hne).log (by positivity)
  rw [hder.deriv]
  field_simp
  ring

end TimeOfFlightDiffractionExponentsOf
